import Mathlib

/-!
# Power transfer from a coil to an inductive discharge

A radio-frequency coil drives current in a uniform plasma ring, like a transformer with a one-turn secondary. Ions are at rest, and electrons respond linearly to the field and lose momentum at the constant rate v. Coupling is purely inductive, and only the coil and the ring dissipate power.

w is the angular frequency, L1 the self-inductance of the coil, L2 the magnetic self-inductance of the ring (without electron inertia), and Lm their mutual inductance. Rc and Rp are the resistances of coil and ring, and Rs is the resistance that the plasma adds at the coil terminals. Q stands for the ratio Rs/Rc, a for w/v, and s for √(1 + a²). At fixed w, v, coupling coefficient and coil quality factor, the largest Rs/Rc that any Rp can give is proportional to √(1 + a²) − a.
-/

open Real

namespace PowerTransferFromACoilTo

/-- The ratio of reflected resistance to coil resistance is k²Q₁Q₂/(1 + (Q₂ + w/v)²). Here k² = Lm²/(L1·L2) is the squared coupling coefficient, Q₁ = w·L1/Rc the quality factor of the coil, and Q₂ = w·L2/Rp the ratio of the ring's magnetic reactance to its resistance. -/
theorem reflected_resistance_ratio_eq_dimensionless_form (w v L1 L2 Lm Rc Rp Rs : ℝ) (hw : 0 < w) (hv : 0 < v) (hL1 : 0 < L1) (hL2 : 0 < L2)
    (hLm : 0 < Lm) (hRc : 0 < Rc) (hRp : 0 < Rp)
    (eRs : Rs = w ^ 2 * Lm ^ 2 * Rp / (Rp ^ 2 + w ^ 2 * (L2 + Rp / v) ^ 2)) :
    Rs / Rc = Lm ^ 2 / (L1 * L2) * (w * L1 / Rc) * (w * L2 / Rp) / (1 + (w * L2 / Rp + w / v) ^ 2) := by
  subst eRs
  field_simp

/-- The derivative of the power-transfer efficiency Q/(1 + Q) with respect to the resistance ratio Q is 1/(1 + Q)². -/
theorem deriv_efficiency_wrt_resistance_ratio (Q : ℝ) (hQ : 0 < Q) :
    deriv (fun Q ↦ Q / (1 + Q)) Q = 1 / (1 + Q) ^ 2 := by
  have hder : HasDerivAt (fun Q ↦ Q / (1 + Q)) _ Q :=
    (hasDerivAt_id' _).fun_div ((hasDerivAt_id' _).const_add 1) (by positivity)
  rw [hder.deriv]
  ring

/-- The derivative of the inertia factor √(1 + a²) − a with respect to a, the ratio of angular frequency to collision rate, is a/s − 1. -/
theorem deriv_inertia_factor_wrt_frequency_ratio (a s : ℝ) (ha : 0 < a) (es : s = √(1 + a ^ 2)) :
    deriv (fun a ↦ √(1 + a ^ 2) - a) a = a / s - 1 := by
  subst es
  have hder : HasDerivAt (fun a ↦ √(1 + a ^ 2) - a) _ a :=
    ((((hasDerivAt_id' _).fun_pow 2).const_add 1).sqrt (by positivity)).fun_sub (hasDerivAt_id' _)
  rw [hder.deriv]
  ring

end PowerTransferFromACoilTo
